import Mathlib

/-!
# The elliptic modulus for two coaxial circular loops

Two circular filaments share an axis. They have radii a and b, and their planes are a distance z apart; a, b and z are all taken to be positive. The greatest and least distances between points of the two loops, r₊ and r₋, satisfy r₊² = (a + b)² + z² and r₋² = (a − b)² + z². Maxwell's formula gives the mutual inductance of the loops through complete elliptic integrals of modulus k, where k² = 4ab/r₊². When the inductance is derived from the differential equation for the magnetic flux, the problem reduces to an equation in the single dimensionless variable χ = (a² + b² + z²)/(2ab), written chi. The two theorems are algebraic identities that relate k² to the distances r₊ and r₋ and to χ.
-/

open Real

namespace TheEllipticModulusForTwoCoaxial

/-- The squared complementary modulus 1 − k² equals r₋²/r₊², the squared ratio of the least to the greatest distance between the loops. -/
theorem one_sub_modulus_sq_eq_distance_ratio_sq (a b z : ℝ) (ha : 0 < a) (hb : 0 < b) (hz : 0 < z) :
    1 - 4 * a * b / ((a + b) ^ 2 + z ^ 2) = ((a - b) ^ 2 + z ^ 2) / ((a + b) ^ 2 + z ^ 2) := by
  field_simp
  ring

/-- For χ = (a² + b² + z²)/(2ab), the quantity 2/(χ + 1) equals the squared modulus k² = 4ab/((a + b)² + z²). -/
theorem two_div_chi_add_one_eq_modulus_sq (a b z chi : ℝ) (ha : 0 < a) (hb : 0 < b) (hz : 0 < z)
    (echi : chi = (a ^ 2 + b ^ 2 + z ^ 2) / (2 * a * b)) :
    2 / (chi + 1) = 4 * a * b / ((a + b) ^ 2 + z ^ 2) := by
  subst echi
  field_simp
  ring

end TheEllipticModulusForTwoCoaxial
